import Mathlib

/-!
# Elastic constants from the stress and strains of a cubic (001) film

A cubic crystal film with surface normal [001] is strained uniformly and equally in all in-plane directions. Linear elasticity holds, and the surface is free of traction. The elastic constants C₁₁ and C₁₂ are x11 and x12, both taken as positive. The in-plane strain is xf, relative to the unstrained crystal and positive for tension; the theorems take it as positive. The out-of-plane strain is ex, and zero normal stress sets it to −2·x12·xf/x11. The in-plane normal stress, the same in all in-plane directions, is sx = (x11 + x12)·xf + x12·ex, also positive for tension.
-/

open Real

namespace ElasticConstantsFromTheStressAnd

/-- If the volume strain of the (001) film is not zero, twice the in-plane stress divided by the volume strain equals C₁₁ + 2C₁₂, which is three times the bulk modulus. -/
theorem twice_stress_div_volume_strain_eq_three_bulk_moduli (x11 x12 xf ex sx : ℝ) (hx11 : 0 < x11) (hx12 : 0 < x12) (hxf : 0 < xf)
    (hne : 2 * xf + ex ≠ 0) (eex : ex = (-2) * x12 * xf / x11)
    (esx : sx = (x11 + x12) * xf + x12 * ex) :
    2 * sx / (2 * xf + ex) = x11 + 2 * x12 := by
  subst esx eex
  grind

/-- If the in-plane and out-of-plane strains of the (001) film differ, the in-plane stress divided by the in-plane strain minus the out-of-plane strain equals C₁₁ − C₁₂. -/
theorem stress_div_strain_difference_eq_c11_sub_c12 (x11 x12 xf ex sx : ℝ) (hx11 : 0 < x11) (hx12 : 0 < x12) (hxf : 0 < xf)
    (hne : xf - ex ≠ 0) (eex : ex = (-2) * x12 * xf / x11)
    (esx : sx = (x11 + x12) * xf + x12 * ex) :
    sx / (xf - ex) = x11 - x12 := by
  subst esx eex
  grind

end ElasticConstantsFromTheStressAnd
